import Mathlib

/-!
# Covariances and measurement strength for a continuously monitored position

A free particle of mass m in a Gaussian state has its position x monitored continuously by light of photon flux Φ and phase shift θx, the mean radiation force being cancelled. The measurement strength is k = Φθ²/2, et is the detected fraction of the light, and hb is ħ. Vx and Vp are the position and momentum variances, Cx is their symmetrised covariance, and Cq is its steady value. The quantum Kalman filter's Riccati equations, taken as premises, give the time derivatives fx = dVx/dt, fc = dCx/dt and fp = dVp/dt.

In the cavity model, the particle shifts the resonance of a lossless one-sided cavity, driven at angular frequency ω, to ω − Gc·x. The cavity has energy decay rate kap and holds nb photons at x = 0. Assuming instantaneous response and working to first order in x, Φ = kap·nb/4 and θ = 4·Gc/kap.
-/

open Real

namespace CovariancesAndMeasurementStrengthForA

/-- At the covariance Cq = hb/(2√et), the two terms in the Riccati equation for the momentum variance balance: the growth rate 2·hb²·k equals the reduction rate 8·et·k·Cq² due to the readings. -/
theorem steady_covariance_balances_momentum_diffusion (hb k et Cq : ℝ) (hhb : 0 < hb) (hk : 0 < k) (het : 0 < et) (eCq : Cq = hb / (2 * √et)) :
    2 * hb ^ 2 * k = 8 * et * k * Cq ^ 2 := by
  subst eCq
  field_simp
  rw [Real.sq_sqrt (by positivity)]
  ring

/-- With fx, fc and fp given by the Riccati equations, the rate of change Vp·fx + Vx·fp − 2·Cx·fc of the determinant D = Vx·Vp − Cx² equals −8·et·k·Vx·(D − hb²/(4·et)). -/
theorem covariance_determinant_rate (hb m k et Vx Vp Cx fc fp fx : ℝ) (hhb : 0 < hb) (hm : 0 < m) (hk : 0 < k) (het : 0 < et)
    (hVx : 0 < Vx) (hVp : 0 < Vp) (efc : fc = Vp / m - 8 * et * k * Vx * Cx)
    (efp : fp = 2 * hb ^ 2 * k - 8 * et * k * Cx ^ 2)
    (efx : fx = 2 * Cx / m - 8 * et * k * Vx ^ 2) :
    Vp * fx + Vx * fp - 2 * Cx * fc = (-8) * et * k * Vx * (Vx * Vp - Cx ^ 2 - hb ^ 2 / (4 * et)) := by
  subst efx efp efc
  field_simp
  ring

/-- For the photon flux Φ = kap·nb/4 and the phase slope θ = 4·Gc/kap, the measurement strength Φθ²/2 equals 2·Gc²·nb/kap. -/
theorem cavity_measurement_strength (Gc kap nb : ℝ) (hGc : 0 < Gc) (hkap : 0 < kap) (hnb : 0 < nb) :
    kap * nb / 4 * (4 * Gc / kap) ^ 2 / 2 = 2 * Gc ^ 2 * nb / kap := by
  field_simp
  ring

end CovariancesAndMeasurementStrengthForA
